import Mathlib

/-!
# Boundary conditions for the spin voltage in a spin Hall channel

A charge current of uniform density jc flows along a spin Hall channel of thickness d. The coordinate z runs across the channel, from the free surface at z = 0 to a magnet at z = d. The free surface passes no spin current, and the magnet is a perfect spin sink, so the spin voltage vanishes there. The spin diffusion length is l, the spin Hall ratio th and the electrical conductivity sig.

The spin voltage V(z) is half the difference between the spin-up and spin-down electrochemical potentials, each divided by the carrier charge. Its profile is V(z) = −(th·jc·l/sig)·sinh((d − z)/l)/cosh(d/l). The spin current density, in charge units and positive towards the magnet, is th·jc − sig·dV/dz.
-/

open Real

namespace BoundaryConditionsForTheSpinVoltage

/-- For the given spin voltage profile, the spin current density is zero at the free surface z = 0. -/
theorem spin_current_zero_at_free_surface (d l th jc sig : ℝ) (hd : 0 < d) (hl : 0 < l) (hth : 0 < th) (hjc : 0 < jc)
    (hsig : 0 < sig) :
    th * jc - sig * deriv (fun z ↦ (-(th * jc * l / sig)) * sinh ((d - z) / l) / cosh (d / l)) 0 = 0 := by
  have hder : HasDerivAt (fun z ↦ (-(th * jc * l / sig)) * sinh ((d - z) / l) / cosh (d / l)) _ 0 :=
    ((((hasDerivAt_id' _).const_sub d).div_const l).sinh.const_mul (-(th * jc * l / sig))).div_const (cosh (d / l))
  rw [hder.deriv]
  field_simp
  ring

/-- The given spin voltage profile is zero at the magnet, z = d. -/
theorem spin_voltage_zero_at_magnet (d l th jc sig : ℝ) (hd : 0 < d) (hl : 0 < l) (hth : 0 < th) (hjc : 0 < jc)
    (hsig : 0 < sig) :
    (-(th * jc * l / sig)) * sinh ((d - d) / l) / cosh (d / l) = 0 := by
  norm_num

end BoundaryConditionsForTheSpinVoltage
